import Mathlib

/-!
# Second-bit coupling between two charge packets in a silicon fin

A thin silicon fin stores two equal, uniform, non-overlapping electron packets of full width W, with centres D apart. Each has strength U, the threshold shift its sheet charge would cause if it covered the whole channel. Assume no mobile channel charge, a potential uniform across the fin and infinitely distant junctions. The drop u in channel potential obeys L²u″ − u = −V, where L is the fin's natural length and V is U within a packet and zero elsewhere.

At distance x from its centre, one packet produces the drop U(1 − exp(−W/(2L)) cosh(x/L)) inside itself and U sinh(W/(2L)) exp(−x/L) outside. The second-bit coupling r is the far packet's contribution at the near packet's centre divided by the near packet's own: r = exp(−D/L)(1 + exp(W/(2L)))/2. The theorems take these expressions as given, with L, W, U and D positive.
-/

open Real

namespace SecondBitCouplingBetweenTwoCharge

/-- The expressions for the potential drop inside and outside a single packet have the same derivative with respect to x at the packet's edge, x = W/2. -/
theorem potential_drop_slopes_match_at_packet_edge (L W U : ℝ) (hL : 0 < L) (hW : 0 < W) (hU : 0 < U) :
    deriv (fun x ↦ U * (1 - exp ((-W) / (2 * L)) * cosh (x / L))) (W / 2) = deriv (fun x ↦ U * sinh (W / (2 * L)) * exp ((-x) / L)) (W / 2) := by
  have hder1 : HasDerivAt (fun x ↦ U * (1 - exp ((-W) / (2 * L)) * cosh (x / L))) _ (W / 2) :=
    ((((hasDerivAt_id' _).div_const L).cosh.const_mul (exp ((-W) / (2 * L)))).const_sub 1).const_mul U
  have hder2 : HasDerivAt (fun x ↦ U * sinh (W / (2 * L)) * exp ((-x) / L)) _ (W / 2) :=
    ((hasDerivAt_id' _).fun_neg.div_const L).exp.const_mul (U * sinh (W / (2 * L)))
  rw [hder1.deriv, hder2.deriv]
  ring

/-- At fixed packet width W and natural length L, the derivative of ln r with respect to the centre spacing D is −1/L, whatever the width. -/
theorem log_coupling_slope_in_spacing_eq_neg_inv_natural_length (L W D : ℝ) (hL : 0 < L) (hW : 0 < W) (hD : 0 < D) :
    deriv (fun D ↦ log (exp ((-D) / L) * (1 + exp (W / (2 * L))) / 2)) D = (-1) / L := by
  have hder : HasDerivAt (fun D ↦ log (exp ((-D) / L) * (1 + exp (W / (2 * L))) / 2)) _ D :=
    ((((hasDerivAt_id' _).fun_neg.div_const L).exp.mul_const (1 + exp (W / (2 * L)))).div_const 2).log (by positivity)
  rw [hder.deriv]
  field_simp

end SecondBitCouplingBetweenTwoCharge
